import Mathlib

/-!
# Defocus of a curved wafer surface in a levelled exposure field

A wafer surface has uniform curvature k > 0: the second derivatives of its height with respect to X and to Y both equal k, and the mixed one is zero. Height is positive towards the lens, so the surface is a bowl opening towards it. Measured from the tangent plane at the wafer centre, the height is k(X² + Y²)/2, with X and Y counted from that centre.

A static rectangular exposure field has width w along X and height v along Y. Its centre lies at X = xo, Y = yo, and x and y are the coordinates measured from there. The image surface is a plane, and levelling brings the least-squares plane of the field into it. The defocus, the height of the surface above the image plane, is then k(x² − w²/12 + y² − v²/12)/2.
-/

open Real

namespace DefocusOfACurvedWaferSurface

/-- The surface height in a field centred at (xo, yo) is the sum of a plane in x and y and the curved part k(x² + y²)/2, which does not depend on the position of the field. -/
theorem surface_height_eq_plane_add_curved_part (k x y xo yo : ℝ) (hk : 0 < k) :
    k * ((xo + x) ^ 2 + (yo + y) ^ 2) / 2 = k * (xo ^ 2 + yo ^ 2) / 2 + k * xo * x + k * yo * y + k * (x ^ 2 + y ^ 2) / 2 := by
  ring

/-- At the field centre, the defocus after levelling is −k(w² + v²)/24. -/
theorem defocus_at_field_centre (k w v : ℝ) (hk : 0 < k) (hw : 0 < w) (hv : 0 < v) :
    k * (0 ^ 2 - w ^ 2 / 12 + 0 ^ 2 - v ^ 2 / 12) / 2 = (-k) * (w ^ 2 + v ^ 2) / 24 := by
  ring

/-- At a corner of the field, the defocus after levelling is k(w² + v²)/12. -/
theorem defocus_at_field_corner (k w v : ℝ) (hk : 0 < k) (hw : 0 < w) (hv : 0 < v) :
    k * ((w / 2) ^ 2 - w ^ 2 / 12 + (v / 2) ^ 2 - v ^ 2 / 12) / 2 = k * (w ^ 2 + v ^ 2) / 12 := by
  ring

/-- The defocus at a corner of the field exceeds the defocus at its centre by k(w² + v²)/8. -/
theorem corner_defocus_sub_centre_defocus (k w v : ℝ) (hk : 0 < k) (hw : 0 < w) (hv : 0 < v) :
    k * ((w / 2) ^ 2 - w ^ 2 / 12 + (v / 2) ^ 2 - v ^ 2 / 12) / 2 - k * (0 ^ 2 - w ^ 2 / 12 + 0 ^ 2 - v ^ 2 / 12) / 2 = k * (w ^ 2 + v ^ 2) / 8 := by
  ring

/-- The sum of the fourth powers of the field's width and height equals twice the square of the field area plus the square of w² − v². -/
theorem sum_fourth_powers_of_sides_eq_area_form (w v : ℝ) (hw : 0 < w) (hv : 0 < v) :
    w ^ 4 + v ^ 4 = 2 * (w * v) ^ 2 + (w ^ 2 - v ^ 2) ^ 2 := by
  ring

/-- The sum of the squares of the field's width and height equals twice the field area plus the square of w − v. -/
theorem sum_squares_of_sides_eq_area_form (w v : ℝ) (hw : 0 < w) (hv : 0 < v) :
    w ^ 2 + v ^ 2 = 2 * w * v + (w - v) ^ 2 := by
  ring

end DefocusOfACurvedWaferSurface
